import Mathlib

/-!
# Activity coefficients and chemical potentials in a binary mixture

A single fluid phase at fixed temperature T and pressure contains n1 solvent and n2 solute molecules; the solute neither dissociates nor reacts. Its mole fraction is x = n2/(n1 + n2), and its chemical potential is μ₂ = μ₂* + kT(ln x + ln γ₂), with k Boltzmann's constant, μ₂* independent of x, and γ₂ the activity coefficient. The Gibbs–Duhem relation gives, for the solvent, −∂μ₁/∂x = [x/(1 − x)] ∂μ₂/∂x.

Two forms of ln γ₂ are used. In the quadratic form, ln γ₂ = s·x + t·x² up to a constant, where s is the initial slope and t the coefficient of x². In the Margules form, ln γ₂ = As·(1 − x)², where As is a dimensionless, composition-independent parameter. The Margules Gibbs energy of mixing, divided by kT, is n1·ln(1 − x) + n2·ln x + As·n1·n2/(n1 + n2).
-/

open Real

namespace ActivityCoefficientsAndChemicalPotentialsIn

/-- For quadratic ln γ₂, with x > 0 and x ≠ 1, the Gibbs–Duhem expression for −(1/kT) ∂μ₁/∂x, namely x/(1 − x) times the x-derivative of ln x + s·x + t·x², equals [1 + x(s + 2t·x)]/(1 − x). -/
theorem gibbs_duhem_solvent_slope_for_quadratic_activity (x s t : ℝ) (hx : 0 < x) (hne : 1 - x ≠ 0) :
    x / (1 - x) * deriv (fun x ↦ log x + s * x + t * x ^ 2) x = (1 + x * (s + 2 * t * x)) / (1 - x) := by
  have hder : HasDerivAt (fun x ↦ log x + s * x + t * x ^ 2) _ x :=
    (((hasDerivAt_id' _).log (by positivity)).fun_add ((hasDerivAt_id' _).const_mul s)).fun_add (((hasDerivAt_id' _).fun_pow 2).const_mul t)
  rw [hder.deriv]
  field_simp
  ring

/-- The expression [1 + x(s + 2t·x)]/(1 − x) for −(1/kT) ∂μ₁/∂x has x-derivative 1 + s at x = 0, whatever the value of t. -/
theorem solvent_slope_linear_coefficient_eq_one_add_s (s t : ℝ) :
    deriv (fun x ↦ (1 + x * (s + 2 * t * x)) / (1 - x)) 0 = 1 + s := by
  have hder : HasDerivAt (fun x ↦ (1 + x * (s + 2 * t * x)) / (1 - x)) _ 0 :=
    (((hasDerivAt_id' _).fun_mul (((hasDerivAt_id' _).const_mul (2 * t)).const_add s)).const_add 1).fun_div ((hasDerivAt_id' _).const_sub 1) (by positivity)
  rw [hder.deriv]
  ring

/-- In the Margules form, the slope of ln γ₂ with respect to x at x = 0 is −2·As. -/
theorem margules_initial_activity_slope (As : ℝ) :
    deriv (fun x ↦ As * (1 - x) ^ 2) 0 = (-2) * As := by
  have hder : HasDerivAt (fun x ↦ As * (1 - x) ^ 2) _ 0 :=
    (((hasDerivAt_id' _).const_sub 1).fun_pow 2).const_mul As
  rw [hder.deriv]
  ring

/-- In the Margules form, for x > 0, the x-derivative of (μ₂ − μ₂*)/kT = ln x + As·(1 − x)² is [1 − 2·As·x(1 − x)]/x. -/
theorem margules_solute_chemical_potential_slope (x As : ℝ) (hx : 0 < x) :
    deriv (fun x ↦ log x + As * (1 - x) ^ 2) x = (1 - 2 * As * x * (1 - x)) / x := by
  have hder : HasDerivAt (fun x ↦ log x + As * (1 - x) ^ 2) _ x :=
    ((hasDerivAt_id' _).log (by positivity)).fun_add ((((hasDerivAt_id' _).const_sub 1).fun_pow 2).const_mul As)
  rw [hder.deriv]
  field_simp
  ring

/-- For positive n1 and n2, the derivative of the Margules Gibbs energy of mixing over kT with respect to n2, at fixed n1, is ln x + As·(1 − x)², where x = n2/(n1 + n2). -/
theorem margules_solute_chemical_potential_from_gibbs_energy (As n1 n2 : ℝ) (hn1 : 0 < n1) (hn2 : 0 < n2) :
    deriv (fun n2 ↦ n1 * log (n1 / (n1 + n2)) + n2 * log (n2 / (n1 + n2)) + As * n1 * n2 / (n1 + n2)) n2 = log (n2 / (n1 + n2)) + As * (n1 / (n1 + n2)) ^ 2 := by
  have hder : HasDerivAt (fun n2 ↦ n1 * log (n1 / (n1 + n2)) + n2 * log (n2 / (n1 + n2)) + As * n1 * n2 / (n1 + n2)) _ n2 :=
    (((((hasDerivAt_const _ n1).fun_div ((hasDerivAt_id' _).const_add n1) (by positivity)).log (by positivity)).const_mul n1).fun_add ((hasDerivAt_id' _).fun_mul (((hasDerivAt_id' _).fun_div ((hasDerivAt_id' _).const_add n1) (by positivity)).log (by positivity)))).fun_add (((hasDerivAt_id' _).const_mul (As * n1)).fun_div ((hasDerivAt_id' _).const_add n1) (by positivity))
  rw [hder.deriv]
  field_simp
  ring

/-- For positive n1 and n2, the derivative of the Margules Gibbs energy of mixing over kT with respect to n1, at fixed n2, is ln(1 − x) + As·x², where x = n2/(n1 + n2). -/
theorem margules_solvent_chemical_potential_from_gibbs_energy (As n1 n2 : ℝ) (hn1 : 0 < n1) (hn2 : 0 < n2) :
    deriv (fun n1 ↦ n1 * log (n1 / (n1 + n2)) + n2 * log (n2 / (n1 + n2)) + As * n1 * n2 / (n1 + n2)) n1 = log (n1 / (n1 + n2)) + As * (n2 / (n1 + n2)) ^ 2 := by
  have hder : HasDerivAt (fun n1 ↦ n1 * log (n1 / (n1 + n2)) + n2 * log (n2 / (n1 + n2)) + As * n1 * n2 / (n1 + n2)) _ n1 :=
    (((hasDerivAt_id' _).fun_mul (((hasDerivAt_id' _).fun_div ((hasDerivAt_id' _).add_const n2) (by positivity)).log (by positivity))).fun_add ((((hasDerivAt_const _ n2).fun_div ((hasDerivAt_id' _).add_const n2) (by positivity)).log (by positivity)).const_mul n2)).fun_add ((((hasDerivAt_id' _).const_mul As).mul_const n2).fun_div ((hasDerivAt_id' _).add_const n2) (by positivity))
  rw [hder.deriv]
  field_simp
  ring

end ActivityCoefficientsAndChemicalPotentialsIn
